import Mathlib

/-!
# Coaxial capacitor: the mean-radius rule and logarithmic sensitivities

A conducting cylindrical pillar of radius ra carries a dielectric film of thickness th and uniform permittivity ε, covered by a coaxial electrode of radius ra + th. The electrodes are ideal, the film has no free charge, and the field is radial over a length L. Gauss's law gives the capacitance C = 2πεL/log(1 + th/ra), where log is the natural logarithm.

The mean-radius rule applies the planar capacitor formula at the radius ra + th/2, giving Cₘ = 2πεL(ra/th + 1/2). With x = th/(2·ra + th), its relative error Cₘ/C − 1 is bounded above by a geometric series with sum x²/(3(1 − x²)).

Derivatives of the capacitances are taken at fixed ε and L, with the factor 2πεL omitted. The symbol y denotes th/ra, so y(2 + y) is the ratio of film volume to pillar volume.
-/

open Real

namespace CoaxialCapacitorTheMeanRadiusRule

/-- With x = th/(2·ra + th), the expression x²/(3(1 − x²)) for the upper bound on the rule's error equals the squared film thickness divided by 12 times the product of the two electrode radii. -/
theorem error_upper_bound_in_terms_of_radii (ra th : ℝ) (hra : 0 < ra) (hth : 0 < th) (hne : 3 * (1 - (th / (2 * ra + th)) ^ 2) ≠ 0) :
    (th / (2 * ra + th)) ^ 2 / (3 * (1 - (th / (2 * ra + th)) ^ 2)) = th ^ 2 / (12 * ra * (ra + th)) := by
  grind

/-- At fixed film thickness, the logarithmic sensitivity of the coaxial capacitance to the pillar radius, ra·∂(log C)/∂ra, equals th/((ra + th)·log(1 + th/ra)). -/
theorem capacitance_sensitivity_to_pillar_radius (ra th : ℝ) (hra : 0 < ra) (hth : 0 < th) (hne : log (1 + th / ra) ≠ 0)
    (hne1 : (ra + th) * log (1 + th / ra) ≠ 0) :
    ra * deriv (fun ra ↦ log (1 / log (1 + th / ra))) ra = th / ((ra + th) * log (1 + th / ra)) := by
  have hder : HasDerivAt (fun ra ↦ log (1 / log (1 + th / ra))) _ ra :=
    ((hasDerivAt_const _ 1).fun_div ((((hasDerivAt_const _ th).fun_div (hasDerivAt_id' _) (by positivity)).const_add 1).log (by positivity)) hne).log (by positivity)
  rw [hder.deriv]
  field_simp
  ring

/-- At fixed pillar radius, the logarithmic sensitivity of the coaxial capacitance to the film thickness, th·∂(log C)/∂th, equals −th/((ra + th)·log(1 + th/ra)). -/
theorem capacitance_sensitivity_to_film_thickness (ra th : ℝ) (hra : 0 < ra) (hth : 0 < th) (hne : log (1 + th / ra) ≠ 0)
    (hne1 : (ra + th) * log (1 + th / ra) ≠ 0) :
    th * deriv (fun th ↦ log (1 / log (1 + th / ra))) th = (-th) / ((ra + th) * log (1 + th / ra)) := by
  have hder : HasDerivAt (fun th ↦ log (1 / log (1 + th / ra))) _ th :=
    ((hasDerivAt_const _ 1).fun_div ((((hasDerivAt_id' _).div_const ra).const_add 1).log (by positivity)) hne).log (by positivity)
  rw [hder.deriv]
  field_simp
  ring

/-- At fixed film thickness, the logarithmic sensitivity of the mean-radius capacitance to the pillar radius, ra·∂(log Cₘ)/∂ra, equals the pillar radius divided by the mean radius. -/
theorem mean_radius_rule_sensitivity_to_pillar_radius (ra th : ℝ) (hra : 0 < ra) (hth : 0 < th) :
    ra * deriv (fun ra ↦ log (ra / th + 1 / 2)) ra = ra / (ra + th / 2) := by
  have hder : HasDerivAt (fun ra ↦ log (ra / th + 1 / 2)) _ ra :=
    (((hasDerivAt_id' _).div_const th).add_const (1 / 2)).log (by positivity)
  rw [hder.deriv]
  field_simp

/-- The logarithmic sensitivity of the film-to-pillar volume ratio y(2 + y) to the relative thickness y equals (2 + 2y)/(2 + y). -/
theorem volume_ratio_sensitivity_to_relative_thickness (y : ℝ) (hy : 0 < y) :
    y * deriv (fun y ↦ log (y * (2 + y))) y = (2 + 2 * y) / (2 + y) := by
  have hder : HasDerivAt (fun y ↦ log (y * (2 + y))) _ y :=
    ((hasDerivAt_id' _).fun_mul ((hasDerivAt_id' _).const_add 2)).log (by positivity)
  rw [hder.deriv]
  field_simp
  ring

/-- At y = th/ra, the sensitivity (2 + 2y)/(2 + y) of the volume ratio equals the outer radius of the film divided by its mean radius. -/
theorem volume_ratio_sensitivity_eq_outer_over_mean_radius (ra th : ℝ) (hra : 0 < ra) (hth : 0 < th) :
    (2 + 2 * th / ra) / (2 + th / ra) = (ra + th) / (ra + th / 2) := by
  field_simp

end CoaxialCapacitorTheMeanRadiusRule
